import Mathlib

/-!
# Laser drilling efficiency of Gaussian and flat beams: derivatives with respect to the fluence ratio

Identical, coaxial laser pulses drill a blind via into a film. Where the local fluence F exceeds the threshold fluence F_t, each pulse removes the depth (1/A) ln(F/F_t), with A the absorption coefficient; elsewhere it removes nothing. A and F_t are constant, and the via ends inside the film. The drilling efficiency is the removed volume divided by the total pulse energy.

For a Gaussian beam, x is the peak fluence divided by F_t, and for x > 1 the efficiency is (log x)²/x times the constant 1/(2AF_t). For a flat beam of fixed area, x is the uniform fluence divided by F_t, and for x > 1 the efficiency is log x/x times the constant 1/(AF_t). Here log is the natural logarithm.
-/

open Real

namespace LaserDrillingEfficiencyOfGaussianAnd

/-- For the Gaussian beam, the derivative of the scaled efficiency (log x)²/x with respect to the ratio x of peak fluence to threshold fluence is log x · (2 − log x)/x². -/
theorem deriv_gaussian_beam_scaled_efficiency (x : ℝ) (hx : 0 < x) :
    deriv (fun x ↦ (log x) ^ 2 / x) x = log x * (2 - log x) / x ^ 2 := by
  have hder : HasDerivAt (fun x ↦ (log x) ^ 2 / x) _ x :=
    (((hasDerivAt_id' _).log (by positivity)).fun_pow 2).fun_div (hasDerivAt_id' _) (by positivity)
  rw [hder.deriv]
  field_simp
  ring

/-- For the flat beam, the derivative of the scaled efficiency log x/x with respect to the ratio x of uniform fluence to threshold fluence is (1 − log x)/x². -/
theorem deriv_flat_beam_scaled_efficiency (x : ℝ) (hx : 0 < x) :
    deriv (fun x ↦ log x / x) x = (1 - log x) / x ^ 2 := by
  have hder : HasDerivAt (fun x ↦ log x / x) _ x :=
    ((hasDerivAt_id' _).log (by positivity)).fun_div (hasDerivAt_id' _) (by positivity)
  rw [hder.deriv]
  field_simp

end LaserDrillingEfficiencyOfGaussianAnd
